import Mathlib

/-!
# Released-node Monte Carlo with two excited levels: energy bias and error exponent

In a released-node calculation, M independent walkers cross the trial function's nodes for imaginary time t. The Bose–Fermi gap (fermion minus Bose ground-state energy) is called y in the first theorem and ds in the second. Two excited fermion levels lie gs and hs above the fermion ground state, with positive weights ps and qs relative to it. With Ds = 1 + ps·exp(−gs·t) + qs·exp(−hs·t), the mean signed walker weight is proportional to exp(−y·t)·Ds; minus its logarithmic t-derivative is the estimated energy above the Bose ground state.

Further, ks = hs/gs, and r is the second level's bias term divided by the first's. For small excited weights (Ds ≈ 1), the bias decays at the rate g_eff = gs(1 + ks·r)/(1 + r). With variance proportional to exp(2·ds·t)/M, the smallest total error falls with M with local exponent γ = g_eff/[2(g_eff + ds)], taken at the optimal release time.
-/

open Real

namespace ReleasedNodeMonteCarloWithTwo

/-- Minus the logarithmic time derivative of exp(−y·t)·Ds exceeds the Bose–Fermi gap y by the energy bias (ps·gs·exp(−gs·t) + qs·hs·exp(−hs·t))/Ds. -/
theorem energy_bias_of_two_excited_levels (t y gs hs ps qs Ds : ℝ) (ht : 0 < t) (hy : 0 < y) (hgs : 0 < gs) (hhs : 0 < hs)
    (hps : 0 < ps) (hqs : 0 < qs)
    (eDs : Ds = 1 + ps * exp ((-gs) * t) + qs * exp ((-hs) * t)) :
    (-deriv (fun t ↦ log (exp ((-y) * t) * (1 + ps * exp ((-gs) * t) + qs * exp ((-hs) * t)))) t) - y = (ps * gs * exp ((-gs) * t) + qs * hs * exp ((-hs) * t)) / Ds := by
  subst eDs
  have hder : HasDerivAt (fun t ↦ log (exp ((-y) * t) * (1 + ps * exp ((-gs) * t) + qs * exp ((-hs) * t)))) _ t :=
    (((hasDerivAt_id' _).const_mul (-y)).exp.fun_mul (((((hasDerivAt_id' _).const_mul (-gs)).exp.const_mul ps).const_add 1).fun_add (((hasDerivAt_id' _).const_mul (-hs)).exp.const_mul qs))).log (by positivity)
  rw [hder.deriv]
  field_simp
  ring

/-- At r = 0, the derivative of ln(2γ) = ln[g_eff/(g_eff + ds)] with respect to r is ds·(ks − 1)/(gs + ds). This is the coefficient of r in the first-order relative change of the error exponent γ due to the second level. -/
theorem log_derivative_of_error_exponent_at_zero_bias_ratio (gs ds ks : ℝ) (hgs : 0 < gs) (hds : 0 < ds) (hks : 0 < ks)
    (hne : gs * (1 + ks * 0) / (1 + 0) + ds ≠ 0) :
    deriv (fun r ↦ log (gs * (1 + ks * r) / (1 + r) / (gs * (1 + ks * r) / (1 + r) + ds))) 0 = ds * (ks - 1) / (gs + ds) := by
  have hder : HasDerivAt (fun r ↦ log (gs * (1 + ks * r) / (1 + r) / (gs * (1 + ks * r) / (1 + r) + ds))) _ 0 :=
    ((((((hasDerivAt_id' _).const_mul ks).const_add 1).const_mul gs).fun_div ((hasDerivAt_id' _).const_add 1) (by positivity)).fun_div ((((((hasDerivAt_id' _).const_mul ks).const_add 1).const_mul gs).fun_div ((hasDerivAt_id' _).const_add 1) (by positivity)).add_const ds) (by positivity)).log (by positivity)
  rw [hder.deriv]
  field_simp
  ring

end ReleasedNodeMonteCarloWithTwo
